import Mathlib

/-!
# Pearson IV implant profile: coefficients from four moments and the kurtosis bound

The depth density f of implanted ions, normalised over the whole line, is modelled by Pearson's equation df/ds = (s − c1)·f/Q with Q = c0 + c1·s + c2·s², where s is the depth minus the mean depth. For type IV, Q has no real zeros; the fourth moment is taken as finite. sg is the standard deviation of the depth, gg the skewness and k the kurtosis (3 for a Gaussian), so the second, third and fourth central moments are sg², gg·sg³ and k·sg⁴. AA = 10k − 12gg² − 18 is the common denominator of the coefficients c0, c1 and c2. u is the squared skewness, bz the kurtosis at which AA is zero, and bp, for u < 32, the value that the kurtosis of a type IV profile must exceed.
-/

open Real

namespace PearsonIvImplantProfileCoefficientsFrom

/-- The coefficients c0 and c2, given by skewness, kurtosis and standard deviation, satisfy the moment relation of Pearson's equation that fixes the variance. -/
theorem coefficients_satisfy_variance_relation (gg k sg AA c0 c2 : ℝ) (hk : 0 < k) (hsg : 0 < sg) (hne : AA ≠ 0)
    (eAA : AA = 10 * k - 12 * gg ^ 2 - 18) (ec0 : c0 = (-sg ^ 2) * (4 * k - 3 * gg ^ 2) / AA)
    (ec2 : c2 = (-(2 * k - 3 * gg ^ 2 - 6)) / AA) :
    -(c0 + 3 * c2 * sg ^ 2) = sg ^ 2 := by
  subst ec2 ec0 eAA
  grind

/-- The coefficients c1 and c2 satisfy the moment relation of Pearson's equation that links the third central moment to the variance. -/
theorem coefficients_satisfy_third_moment_relation (gg k sg AA c1 c2 : ℝ) (hk : 0 < k) (hsg : 0 < sg) (hne : AA ≠ 0)
    (eAA : AA = 10 * k - 12 * gg ^ 2 - 18) (ec1 : c1 = (-gg) * sg * (k + 3) / AA)
    (ec2 : c2 = (-(2 * k - 3 * gg ^ 2 - 6)) / AA) :
    -(3 * c1 * sg ^ 2 + 4 * c2 * gg * sg ^ 3) = gg * sg ^ 3 - c1 * sg ^ 2 := by
  subst ec2 ec1 eAA
  grind

/-- The coefficients c0, c1 and c2 satisfy the moment relation of Pearson's equation that links the fourth central moment to the third and the second. -/
theorem coefficients_satisfy_fourth_moment_relation (gg k sg AA c0 c1 c2 : ℝ) (hk : 0 < k) (hsg : 0 < sg) (hne : AA ≠ 0)
    (eAA : AA = 10 * k - 12 * gg ^ 2 - 18) (ec0 : c0 = (-sg ^ 2) * (4 * k - 3 * gg ^ 2) / AA)
    (ec1 : c1 = (-gg) * sg * (k + 3) / AA) (ec2 : c2 = (-(2 * k - 3 * gg ^ 2 - 6)) / AA) :
    -(3 * c0 * sg ^ 2 + 4 * c1 * gg * sg ^ 3 + 5 * c2 * k * sg ^ 4) = k * sg ^ 4 - c1 * gg * sg ^ 3 := by
  subst ec2 ec1 ec0 eAA
  grind

/-- With c2 expressed through skewness and kurtosis, 1 + 5·c2 equals 3(gg² + 4)/AA. -/
theorem one_add_five_c2_eq (gg k AA c2 : ℝ) (hk : 0 < k) (hne : AA ≠ 0) (eAA : AA = 10 * k - 12 * gg ^ 2 - 18)
    (ec2 : c2 = (-(2 * k - 3 * gg ^ 2 - 6)) / AA) :
    1 + 5 * c2 = 3 * (gg ^ 2 + 4) / AA := by
  subst ec2 eAA
  grind

/-- The quantity 4·c0·c2 − c1², the negative discriminant of Q, equals sg²/AA² times a polynomial in the skewness and the kurtosis that is at most quadratic in the kurtosis. -/
theorem four_c0_c2_sub_c1_sq_eq (gg k sg AA c0 c1 c2 : ℝ) (hk : 0 < k) (hsg : 0 < sg) (hne : AA ≠ 0) (hne1 : AA ^ 2 ≠ 0)
    (eAA : AA = 10 * k - 12 * gg ^ 2 - 18) (ec0 : c0 = (-sg ^ 2) * (4 * k - 3 * gg ^ 2) / AA)
    (ec1 : c1 = (-gg) * sg * (k + 3) / AA) (ec2 : c2 = (-(2 * k - 3 * gg ^ 2 - 6)) / AA) :
    4 * c0 * c2 - c1 ^ 2 = sg ^ 2 * ((32 - gg ^ 2) * k ^ 2 - (78 * gg ^ 2 + 96) * k + 36 * gg ^ 4 + 63 * gg ^ 2) / AA ^ 2 := by
  subst ec2 ec1 ec0 eAA
  field_simp
  ring

/-- For nonzero skewness with u ≠ 32, the kurtosis value bp is a root of the polynomial (32 − u)·k² − (78u + 96)·k + 36u² + 63u in k. -/
theorem kurtosis_bound_is_root_of_discriminant_polynomial (u bp : ℝ) (hu : 0 < u) (hne : 32 - u ≠ 0)
    (ebp : bp = (48 + 39 * u + 6 * (√(u + 4)) ^ 3) / (32 - u)) :
    (32 - u) * bp ^ 2 + 36 * u ^ 2 + 63 * u = (78 * u + 96) * bp := by
  subst ebp
  grind

/-- At the kurtosis bz, the polynomial (32 − u)·k² − (78u + 96)·k + 36u² + 63u in k takes the value −36(u + 4)²(u + 3)/25. -/
theorem discriminant_polynomial_at_zero_of_denominator (u bz : ℝ) (hu : 0 < u) (ebz : bz = (6 * u + 9) / 5) :
    (32 - u) * bz ^ 2 - (78 * u + 96) * bz + 36 * u ^ 2 + 63 * u = (-36) * (u + 4) ^ 2 * (u + 3) / 25 := by
  subst ebz
  ring

end PearsonIvImplantProfileCoefficientsFrom
